import Mathlib

/-!
# Energy gap and crossing point of the free-energy parabolas in Marcus–Hush–Chidsey electron transfer

A redox centre at a fixed distance from a metal electrode exchanges one electron with it, O + e⁻ ⇌ R. Solvent and ligands move classically along a coordinate qq, scaled so that the free-energy minimum lies at qq = 0 for O and at qq = 1 for R. The two free-energy curves are taken to be parabolas of equal curvature, with reorganization energy lm > 0. The symbol x is the energy of a metal level measured from the Fermi level. The symbol vv is the energy eη, the positive elementary charge times the overpotential (the electrode potential minus the formal potential). Any change of potential drops entirely between metal and centre. The curve for O with an electron in level x is then U_O = lm·qq² + x, and the curve for R with that level empty is U_R = lm·(qq − 1)² + vv.
-/

open Real

namespace EnergyGapAndCrossingPointOf

/-- The vertical energy gap U_R − U_O between the two parabolas equals lm + vv − x − 2·lm·qq, so it is linear in the nuclear coordinate qq with slope −2·lm. -/
theorem vertical_gap_linear_in_nuclear_coordinate (x qq vv lm : ℝ) (hlm : 0 < lm) :
    lm * (qq - 1) ^ 2 + vv - (lm * qq ^ 2 + x) = lm + vv - x - 2 * lm * qq := by
  ring

/-- At the nuclear coordinate qq = (lm + vv − x)/(2·lm), the gap U_R − U_O is zero: the free-energy curves of O with an electron in level x and of R cross there. -/
theorem vertical_gap_vanishes_at_crossing_point (x vv lm : ℝ) (hlm : 0 < lm) :
    lm * ((lm + vv - x) / (2 * lm) - 1) ^ 2 + vv - lm * ((lm + vv - x) / (2 * lm)) ^ 2 - x = 0 := by
  field_simp
  ring

end EnergyGapAndCrossingPointOf
